import Mathlib

/-!
# Excess kurtosis of a marker profile with migration events of finite duration

Dopant atoms start immobile at x = 0 in an unbounded medium. They become mobile at constant rate g, diffuse with coefficient D and return to the immobile form at constant rate r. The profile at time t counts both forms. Here n = gt, and y = 1/(rt) is the mean duration of a migration event divided by the elapsed time. With L² = D/r, the variance divided by L² is taken as 2n(1 − (n + 1)y) and the fourth cumulant divided by L⁴ as 24n(1 − (3n + 2)y), both to first order in y at fixed n. These two expressions are premises. The fourth cumulant divided by the square of the variance is the excess kurtosis, that is, the kurtosis minus 3; L cancels in it.
-/

open Real

namespace ExcessKurtosisOfAMarkerProfile

/-- At y = 0, where migration events take no time, the excess kurtosis formed from the two cumulant expressions is 6/n. -/
theorem excess_kurtosis_at_zero_event_duration (n : ℝ) (hn : 0 < n) (hne : (2 * n * (1 - (n + 1) * 0)) ^ 2 ≠ 0) :
    24 * n * (1 - (3 * n + 2) * 0) / (2 * n * (1 - (n + 1) * 0)) ^ 2 = 6 / n := by
  field_simp
  ring

/-- The derivative of this excess kurtosis with respect to y, at fixed n, is −6 at y = 0. -/
theorem deriv_excess_kurtosis_at_zero_event_duration (n : ℝ) (hn : 0 < n) (hne : (2 * n * (1 - (n + 1) * 0)) ^ 2 ≠ 0) :
    deriv (fun y ↦ 24 * n * (1 - (3 * n + 2) * y) / (2 * n * (1 - (n + 1) * y)) ^ 2) 0 = -6 := by
  have hder : HasDerivAt (fun y ↦ 24 * n * (1 - (3 * n + 2) * y) / (2 * n * (1 - (n + 1) * y)) ^ 2) _ 0 :=
    ((((hasDerivAt_id' _).const_mul (3 * n + 2)).const_sub 1).const_mul (24 * n)).fun_div (((((hasDerivAt_id' _).const_mul (n + 1)).const_sub 1).const_mul (2 * n)).fun_pow 2) (by positivity)
  rw [hder.deriv]
  field_simp
  ring

end ExcessKurtosisOfAMarkerProfile
